import Mathlib

/-!
# Hulthén parameters of the sodium 3s electron from the Dirac dipole sum rule

The Na valence electron is modelled as the 3s Dirac state in a Hulthén potential with effective charge Z and screening length a, assuming weak coupling. S₋ is the dipole oscillator-strength sum over negative-energy states, and w = T/mc², with T the mean kinetic energy. To first order in w, the squared matrix elements of the Dirac matrices α to that branch total 3 − 2w, and the mean gap is (2 + 2w)mc².

In atomic units, the leading-order binding energy is B = (m/2)(Z/3 − 3/(2ma))², and the Hellmann–Feynman theorem gives T = m ∂B/∂m. The variables mm, ZZ and aa are the electron mass m, Z and a. The variables ts and bs are given values of T and B in hartree; Zinv = 3(ts + bs)/√(2bs) and ainv = 3√(2bs)/(2(ts − bs)) are the inferred charge and screening length (in bohr), physical for ts > bs.
-/

open Real

namespace HulthNParametersOfTheSodium

/-- For w > 0, the expression for S₋, namely −2/3 times the total 3 − 2w divided by the mean gap 2 + 2w in units of mc², equals −(1 − 2w/3)/(1 + w). -/
theorem negative_branch_sum_from_numerator_and_gap (w : ℝ) (hw : 0 < w) :
    (-(2 / 3)) * (3 - 2 * w) / (2 + 2 * w) = (-(1 - 2 * w / 3)) / (1 + w) := by
  field_simp

/-- For positive Z and a, the Hellmann–Feynman expression m ∂B/∂m for the Hulthén 3s level equals (Z²/9 − 9/(4a²))/2 at m = 1. -/
theorem kinetic_energy_from_mass_derivative_of_binding_energy (aa ZZ : ℝ) (haa : 0 < aa) (hZZ : 0 < ZZ) :
    1 * deriv (fun mm ↦ mm / 2 * (ZZ / 3 - 3 / (2 * mm * aa)) ^ 2) 1 = (ZZ ^ 2 / 9 - 9 / (4 * aa ^ 2)) / 2 := by
  have hder : HasDerivAt (fun mm ↦ mm / 2 * (ZZ / 3 - 3 / (2 * mm * aa)) ^ 2) _ 1 :=
    ((hasDerivAt_id' _).div_const 2).fun_mul ((((hasDerivAt_const _ 3).fun_div (((hasDerivAt_id' _).const_mul 2).mul_const aa) (by positivity)).const_sub (ZZ / 3)).fun_pow 2)
  rw [hder.deriv]
  grind

/-- For positive, unequal ts and bs, inserting the inferred charge and screening length into the 3s binding energy formula at m = 1 returns bs. -/
theorem inferred_parameters_reproduce_binding_energy (ts bs Zinv ainv : ℝ) (hts : 0 < ts) (hbs : 0 < bs) (hne : 2 * (ts - bs) ≠ 0)
    (hne1 : 2 * ainv ≠ 0) (eZinv : Zinv = 3 * (ts + bs) / √(2 * bs))
    (eainv : ainv = 3 * √(2 * bs) / (2 * (ts - bs))) :
    (Zinv / 3 - 3 / (2 * ainv)) ^ 2 / 2 = bs := by
  subst eainv eZinv
  field_simp
  rw [Real.sq_sqrt (by positivity)]
  ring

/-- For positive, unequal ts and bs, inserting the inferred charge and screening length into the kinetic energy formula (Z²/9 − 9/(4a²))/2 returns ts. -/
theorem inferred_parameters_reproduce_kinetic_energy (ts bs Zinv ainv : ℝ) (hts : 0 < ts) (hbs : 0 < bs) (hne : 2 * (ts - bs) ≠ 0)
    (hne1 : 4 * ainv ^ 2 ≠ 0) (eZinv : Zinv = 3 * (ts + bs) / √(2 * bs))
    (eainv : ainv = 3 * √(2 * bs) / (2 * (ts - bs))) :
    (Zinv ^ 2 / 9 - 9 / (4 * ainv ^ 2)) / 2 = ts := by
  subst eainv eZinv
  field_simp
  rw [Real.sq_sqrt (by positivity)]
  ring

/-- At fixed binding energy, the logarithmic derivative (T/Z) ∂Z/∂T of the inferred charge equals T/(T + B). -/
theorem charge_log_derivative_wrt_kinetic_energy (ts bs Zinv : ℝ) (hts : 0 < ts) (hbs : 0 < bs) (eZinv : Zinv = 3 * (ts + bs) / √(2 * bs)) :
    ts * deriv (fun ts ↦ 3 * (ts + bs) / √(2 * bs)) ts / Zinv = ts / (ts + bs) := by
  subst eZinv
  have hder : HasDerivAt (fun ts ↦ 3 * (ts + bs) / √(2 * bs)) _ ts :=
    (((hasDerivAt_id' _).add_const bs).const_mul 3).div_const (√(2 * bs))
  rw [hder.deriv]
  field_simp

/-- At fixed kinetic energy, the logarithmic derivative (B/Z) ∂Z/∂B of the inferred charge equals −(T − B)/(2(T + B)). -/
theorem charge_log_derivative_wrt_binding_energy (ts bs Zinv : ℝ) (hts : 0 < ts) (hbs : 0 < bs) (eZinv : Zinv = 3 * (ts + bs) / √(2 * bs)) :
    bs * deriv (fun bs ↦ 3 * (ts + bs) / √(2 * bs)) bs / Zinv = (-(ts - bs)) / (2 * (ts + bs)) := by
  subst eZinv
  have hder : HasDerivAt (fun bs ↦ 3 * (ts + bs) / √(2 * bs)) _ bs :=
    (((hasDerivAt_id' _).const_add ts).const_mul 3).fun_div (((hasDerivAt_id' _).const_mul 2).sqrt (by positivity)) (by positivity)
  rw [hder.deriv]
  field_simp
  rw [Real.sq_sqrt (by positivity)]
  ring

/-- At fixed binding energy and for T ≠ B, the logarithmic derivative (T/a) ∂a/∂T of the inferred screening length equals −T/(T − B). -/
theorem screening_length_log_derivative_wrt_kinetic_energy (ts bs ainv : ℝ) (hts : 0 < ts) (hbs : 0 < bs) (hne : 2 * (ts - bs) ≠ 0)
    (hne1 : ainv ≠ 0) (hne2 : ts - bs ≠ 0) (eainv : ainv = 3 * √(2 * bs) / (2 * (ts - bs))) :
    ts * deriv (fun ts ↦ 3 * √(2 * bs) / (2 * (ts - bs))) ts / ainv = (-ts) / (ts - bs) := by
  subst eainv
  have hder : HasDerivAt (fun ts ↦ 3 * √(2 * bs) / (2 * (ts - bs))) _ ts :=
    (hasDerivAt_const _ (3 * √(2 * bs))).fun_div (((hasDerivAt_id' _).sub_const bs).const_mul 2) hne
  rw [hder.deriv]
  field_simp
  ring

/-- At fixed kinetic energy and for T ≠ B, the logarithmic derivative (B/a) ∂a/∂B of the inferred screening length equals (T + B)/(2(T − B)). -/
theorem screening_length_log_derivative_wrt_binding_energy (ts bs ainv : ℝ) (hts : 0 < ts) (hbs : 0 < bs) (hne : 2 * (ts - bs) ≠ 0)
    (hne1 : ainv ≠ 0) (eainv : ainv = 3 * √(2 * bs) / (2 * (ts - bs))) :
    bs * deriv (fun bs ↦ 3 * √(2 * bs) / (2 * (ts - bs))) bs / ainv = (ts + bs) / (2 * (ts - bs)) := by
  subst eainv
  have hder : HasDerivAt (fun bs ↦ 3 * √(2 * bs) / (2 * (ts - bs))) _ bs :=
    ((((hasDerivAt_id' _).const_mul 2).sqrt (by positivity)).const_mul 3).fun_div (((hasDerivAt_id' _).const_sub ts).const_mul 2) hne
  rw [hder.deriv]
  field_simp
  rw [Real.sq_sqrt (by positivity)]
  ring

end HulthNParametersOfTheSodium
